import Mathlib

/-!
# Inner fringe capacitance of a transistor gate with a filled channel

A gate lies on an oxide above a semiconductor, in which the source ends in a buried vertical wall. The gate potential is raised by a small step while the source is held fixed. Field lines are prescribed as quarter circles in the semiconductor about the upper end of the wall, continued vertically through the oxide. A mobile charge sheet at the oxide interface is fed from a reservoir at fixed potential.

r is the radius of an arc, ef the absolute permittivity of the semiconductor, co the oxide capacitance per area and cc the capacitance per area between sheet and reservoir. psi is the rise of the interface potential at radius r divided by the gate step. For a wall of depth x, u = π·(co + cc)·x/(2·ef), and the inner fringe capacitance per width is co·x·ln(1 + u)/u.
-/

open Real

namespace InnerFringeCapacitanceOfATransistor

/-- If psi = co/(co + cc + 2·ef/(π·r)), the charge per area and gate step transmitted through the oxide equals the sum of the parts matched on the mobile sheet and on the source wall. -/
theorem interface_potential_satisfies_charge_balance (r ef co cc psi : ℝ) (hr : 0 < r) (hef : 0 < ef) (hco : 0 < co) (hcc : 0 < cc)
    (epsi : psi = co / (co + cc + 2 * ef / (π * r))) :
    co * (1 - psi) = cc * psi + 2 * ef / (π * r) * psi := by
  subst epsi
  field_simp
  ring

/-- With the same interface potential, the part of the charge matched on the source wall, per area and gate step, is (2·ef/π)·co/((co + cc)·r + 2·ef/π). -/
theorem wall_charge_per_gate_step (r ef co cc psi : ℝ) (hr : 0 < r) (hef : 0 < ef) (hco : 0 < co) (hcc : 0 < cc)
    (epsi : psi = co / (co + cc + 2 * ef / (π * r))) :
    2 * ef / (π * r) * psi = 2 * ef / π * co / ((co + cc) * r + 2 * ef / π) := by
  subst epsi
  field_simp

/-- For u > 0, the derivative of the inner fringe factor ln(1 + u)/u with respect to u is (u/(1 + u) − ln(1 + u))/u². -/
theorem deriv_inner_fringe_factor (u : ℝ) (hu : 0 < u) :
    deriv (fun u ↦ log (1 + u) / u) u = (u / (1 + u) - log (1 + u)) / u ^ 2 := by
  have hder : HasDerivAt (fun u ↦ log (1 + u) / u) _ u :=
    (((hasDerivAt_id' _).const_add 1).log (by positivity)).fun_div (hasDerivAt_id' _) (by positivity)
  rw [hder.deriv]
  ring

end InnerFringeCapacitanceOfATransistor
